import Mathlib

/-!
# Cancelling etch lag with deposition lag in time-multiplexed silicon etching

Time-multiplexed silicon etching alternates polymer deposition (duration t_d) with an etch step (duration t_e) that first clears the trench floor, then etches silicon. At aspect ratio A or x (depth/width, held fixed within a cycle), the rates of silicon etching, polymer deposition and polymer removal are assumed to be R₀(1−aA), D₀(1−bA) and S₀(1−cA), with lag coefficients a, b, c. The breakthrough fraction f = D₀t_d/(S₀t_e) is the share of the etch step spent clearing an open surface (A = 0). Provided the floor clears, the depth per cycle is Δ = R₀t_e(1−aA)[1−f(1−bA)/(1−cA)], with open-surface value Δ₀ = R₀t_e(1−f). Define m = f(b−c)/(1−f), p = m−c, the cycle's lag coefficient k = a−m, and the balanced fraction f* = a/(a+b−c). The relative excess of f over f* is dl, so f = (1+dl)f*. Each theorem takes its variables positive and its denominators nonzero.
-/

open Real

namespace CancellingEtchLagWithDepositionLag

/-- The breakthrough time relative to its open-surface value, (1−bA)/(1−cA), equals 1 − (b−c)A/(1−cA). -/
theorem breakthrough_time_ratio_split (b c A : ℝ) (hb : 0 < b) (hc : 0 < c) (hA : 0 < A) (hne : 1 - c * A ≠ 0) :
    (1 - b * A) / (1 - c * A) = 1 - (b - c) * A / (1 - c * A) := by
  grind

/-- The fraction of the etch step left for etching silicon at aspect ratio A equals its open-surface value 1−f times 1 + mA/(1−cA). -/
theorem silicon_time_fraction_factored (b c A f : ℝ) (hb : 0 < b) (hc : 0 < c) (hA : 0 < A) (hf : 0 < f) (hne : 1 - c * A ≠ 0)
    (hne1 : 1 - f ≠ 0) :
    1 - f * (1 - b * A) / (1 - c * A) = (1 - f) * (1 + f * (b - c) / (1 - f) * A / (1 - c * A)) := by
  grind

/-- The depth per cycle, in units of R₀t_e, equals (1−f)(1−aA)(1+pA)/(1−cA), with p = f(b−c)/(1−f) − c. -/
theorem depth_per_cycle_factored (a b c A f : ℝ) (ha : 0 < a) (hb : 0 < b) (hc : 0 < c) (hA : 0 < A) (hf : 0 < f)
    (hne : 1 - c * A ≠ 0) (hne1 : 1 - f ≠ 0) :
    (1 - a * A) * (1 - f * (1 - b * A) / (1 - c * A)) = (1 - f) * (1 - a * A) * (1 + (f * (b - c) / (1 - f) - c) * A) / (1 - c * A) := by
  grind

/-- For p > 0, the relative depth per cycle Δ/Δ₀ = (1−aA)(1+pA)/(1−cA) equals 1 − (kA+apA²)/(1−cA), with k = a−p−c. -/
theorem relative_depth_per_cycle_rearranged (a c A p : ℝ) (ha : 0 < a) (hc : 0 < c) (hA : 0 < A) (hp : 0 < p) (hne : 1 - c * A ≠ 0) :
    (1 - a * A) * (1 + p * A) / (1 - c * A) = 1 - ((a - p - c) * A + a * p * A ^ 2) / (1 - c * A) := by
  grind

/-- The derivative of Δ/(R₀t_e) with respect to the aspect ratio at A = 0 is −(1−f)k, with k = a − f(b−c)/(1−f). -/
theorem initial_slope_of_depth_per_cycle (a b c f : ℝ) (ha : 0 < a) (hb : 0 < b) (hc : 0 < c) (hf : 0 < f) (hne : 1 - c * 0 ≠ 0)
    (hne1 : 1 - f ≠ 0) :
    deriv (fun A ↦ (1 - a * A) * (1 - f * (1 - b * A) / (1 - c * A))) 0 = (-(1 - f)) * (a - f * (b - c) / (1 - f)) := by
  have hder : HasDerivAt (fun A ↦ (1 - a * A) * (1 - f * (1 - b * A) / (1 - c * A))) _ 0 :=
    (((hasDerivAt_id' _).const_mul a).const_sub 1).fun_mul ((((((hasDerivAt_id' _).const_mul b).const_sub 1).const_mul f).fun_div (((hasDerivAt_id' _).const_mul c).const_sub 1) (by positivity)).const_sub 1)
  rw [hder.deriv]
  field_simp
  ring

/-- The cycle's lag coefficient k equals (a+b−c)(f*−f)/(1−f). -/
theorem cycle_lag_coefficient_from_balanced_fraction (a b c f : ℝ) (ha : 0 < a) (hb : 0 < b) (hc : 0 < c) (hf : 0 < f) (hne : 1 - f ≠ 0)
    (hne1 : a + b - c ≠ 0) :
    a - f * (b - c) / (1 - f) = (a + b - c) * (a / (a + b - c) - f) / (1 - f) := by
  field_simp
  ring

/-- At f = f*, the depth per cycle in units of R₀t_e equals (b−c)/(a+b−c) times 1 − a(a−c)A²/(1−cA). -/
theorem depth_per_cycle_at_balance (a b c A : ℝ) (ha : 0 < a) (hb : 0 < b) (hc : 0 < c) (hA : 0 < A) (hne : 1 - c * A ≠ 0)
    (hne1 : a + b - c ≠ 0) :
    (1 - a * A) * (1 - a / (a + b - c) * (1 - b * A) / (1 - c * A)) = (b - c) / (a + b - c) * (1 - a * (a - c) * A ^ 2 / (1 - c * A)) := by
  grind

/-- When c = a and f takes its balanced value a/b, the depth per cycle in units of R₀t_e equals 1 − a/b, independent of the aspect ratio. -/
theorem balanced_depth_constant_for_equal_etch_and_removal_lag (a b A : ℝ) (ha : 0 < a) (hb : 0 < b) (hA : 0 < A) (hne : 1 - a * A ≠ 0) :
    (1 - a * A) * (1 - a / b * (1 - b * A) / (1 - a * A)) = 1 - a / b := by
  field_simp
  ring

/-- For p > 0, the ratio Δ₀/Δ = (1−cx)/((1−ax)(1+px)) at aspect ratio x splits into the partial fractions [(a−c)/(1−ax) + (p+c)/(1+px)]/(a+p). -/
theorem inverse_depth_per_cycle_partial_fractions (a c x p : ℝ) (ha : 0 < a) (hc : 0 < c) (hx : 0 < x) (hp : 0 < p)
    (hne : (1 - a * x) * (1 + p * x) ≠ 0) (hne1 : 1 - a * x ≠ 0) :
    (1 - c * x) / ((1 - a * x) * (1 + p * x)) = ((a - c) / (1 - a * x) + (p + c) / (1 + p * x)) / (a + p) := by
  grind

/-- For k > 0, the derivative of Δ₀/Δ, written with p = a−c−k, with respect to the aspect ratio x equals k at x = 0. -/
theorem initial_slope_of_inverse_depth_per_cycle (a c k : ℝ) (ha : 0 < a) (hc : 0 < c) (hk : 0 < k)
    (hne : (1 - a * 0) * (1 + (a - c - k) * 0) ≠ 0) :
    deriv (fun x ↦ (1 - c * x) / ((1 - a * x) * (1 + (a - c - k) * x))) 0 = k := by
  have hder : HasDerivAt (fun x ↦ (1 - c * x) / ((1 - a * x) * (1 + (a - c - k) * x))) _ 0 :=
    (((hasDerivAt_id' _).const_mul c).const_sub 1).fun_div ((((hasDerivAt_id' _).const_mul a).const_sub 1).fun_mul (((hasDerivAt_id' _).const_mul (a - c - k)).const_add 1)) (by positivity)
  rw [hder.deriv]
  ring

/-- For a given k > 0, substituting f = (a−k)/(a−k+b−c) into the cycle's lag coefficient a − f(b−c)/(1−f) yields k. -/
theorem breakthrough_fraction_for_given_lag_coefficient (a b c k : ℝ) (ha : 0 < a) (hb : 0 < b) (hc : 0 < c) (hk : 0 < k)
    (hne : 1 - (a - k) / (a - k + b - c) ≠ 0) (hne1 : a - k + b - c ≠ 0) :
    a - (a - k) / (a - k + b - c) * (b - c) / (1 - (a - k) / (a - k + b - c)) = k := by
  grind

/-- At the breakthrough fraction f = (1+dl)f* with dl > 0, the cycle's lag coefficient equals −a·dl/(1−(1+dl)f*). -/
theorem cycle_lag_coefficient_under_drift_from_balance (a b c dl : ℝ) (ha : 0 < a) (hb : 0 < b) (hc : 0 < c) (hdl : 0 < dl)
    (hne : 1 - (1 + dl) * a / (a + b - c) ≠ 0) (hne1 : a + b - c ≠ 0) :
    a - (1 + dl) * a / (a + b - c) * (b - c) / (1 - (1 + dl) * a / (a + b - c)) = (-a) * dl / (1 - (1 + dl) * a / (a + b - c)) := by
  grind

end CancellingEtchLagWithDepositionLag
